import Mathlib

/-!
# Normal field in the gate insulator of a thin-film transistor

In an n-channel thin-film transistor, x runs along the channel and y normal to it. A charge-free insulator of thickness t lies between the gate at y = −t and the channel sheet at y = 0. Write ζ = 1 + y/t, and V(x) for the channel potential measured from the source. The normal field is minus the y-derivative of the potential.

The gradual-channel approximation drops ∂²/∂x² from Laplace's equation, giving the potential φ₀ = bζ + a(1 − ζ). Here, as in the first theorem, b is V(x) and a is the gate voltage minus the work-function offset.

Restoring the dropped term by one iteration adds φ₁ = t²b(ζ − ζ³)/6, which vanishes at gate and channel. Here, as in the second theorem, b is instead d²V/dx². The theorems take both potentials as given.
-/

open Real

namespace NormalFieldInTheGateInsulator

/-- For positive gate potential a, channel potential b and insulator thickness t, the normal field −∂φ₀/∂y of the linear potential equals (a − b)/t at every y. -/
theorem gradual_channel_normal_field (b t y a : ℝ) (hb : 0 < b) (ht : 0 < t) (ha : 0 < a) :
    -deriv (fun y ↦ b * (1 + y / t) + a * (1 - (1 + y / t))) y = (a - b) / t := by
  have hder : HasDerivAt (fun y ↦ b * (1 + y / t) + a * (1 - (1 + y / t))) _ y :=
    ((((hasDerivAt_id' _).div_const t).const_add 1).const_mul b).fun_add (((((hasDerivAt_id' _).div_const t).const_add 1).const_sub 1).const_mul a)
  rw [hder.deriv]
  ring

/-- For positive b = d²V/dx² and insulator thickness t, the potential correction φ₁ contributes the normal field −∂φ₁/∂y = t·b/3 at the channel, y = 0. -/
theorem normal_field_correction_at_channel (b t : ℝ) (hb : 0 < b) (ht : 0 < t) :
    -deriv (fun y ↦ t ^ 2 * b * (1 + y / t - (1 + y / t) ^ 3) / 6) 0 = t * b / 3 := by
  have hder : HasDerivAt (fun y ↦ t ^ 2 * b * (1 + y / t - (1 + y / t) ^ 3) / 6) _ 0 :=
    (((((hasDerivAt_id' _).div_const t).const_add 1).fun_sub ((((hasDerivAt_id' _).div_const t).const_add 1).fun_pow 3)).const_mul (t ^ 2 * b)).div_const 6
  rw [hder.deriv]
  grind

end NormalFieldInTheGateInsulator
